import Mathlib

/-!
# Logarithmic growth of a silver film photoplated through its own thickness

Silver is photoplated on p-Si illuminated through the growing flat film. With constant yield per photon, undepleted ions and no dark growth, the thickness obeys dh/dt = v₀e^(−bh), h(0) = 0. Here bb is the film's intensity attenuation coefficient b, vv the initial speed v₀ (proportional to intensity), and tt the time t. Scaled thickness is H = bh, scaled time is x = τ = bv₀t, and y = 1/τ. A second sample receives rho times the intensity.

One extension adds a constant dark speed v_d, with ed = ε = v_d/v₀. Another adds quasi-steady ion diffusion across a fixed layer, with diffusion-limited speed v_L and ma = v₀/v_L. Combined, both growth channels are proportional to the surface-to-bulk ion concentration ratio s, and rr = e^(−H) + ε is the undepleted speed in units of v₀.
-/

open Real

namespace LogarithmicGrowthOfASilverFilm

/-- At positive times, the thickness h(t) = ln(1 + bv₀t)/b grows at the speed dh/dt = v₀/(1 + bv₀t). -/
theorem growth_speed_of_logarithmic_law (bb vv tt : ℝ) (hbb : 0 < bb) (hvv : 0 < vv) (htt : 0 < tt) :
    deriv (fun tt ↦ log (1 + bb * vv * tt) / bb) tt = vv / (1 + bb * vv * tt) := by
  have hder : HasDerivAt (fun tt ↦ log (1 + bb * vv * tt) / bb) _ tt :=
    ((((hasDerivAt_id' _).const_mul (bb * vv)).const_add 1).log (by positivity)).div_const bb
  rw [hder.deriv]
  field_simp

/-- For τ > 0, the reciprocal 1/S = (1 + τ) ln(1 + τ)/τ of the local scaling exponent S = ∂ln h/∂ln t has the derivative [τ − ln(1 + τ)]/τ² with respect to τ. -/
theorem derivative_of_inverse_scaling_exponent (x : ℝ) (hx : 0 < x) :
    deriv (fun x ↦ (1 + x) * log (1 + x) / x) x = (x - log (1 + x)) / x ^ 2 := by
  have hder : HasDerivAt (fun x ↦ (1 + x) * log (1 + x) / x) _ x :=
    (((hasDerivAt_id' _).const_add 1).fun_mul (((hasDerivAt_id' _).const_add 1).log (by positivity))).fun_div (hasDerivAt_id' _) (by positivity)
  rw [hder.deriv]
  field_simp
  ring

/-- The scaled thickness difference bΔh = ln[(y + rho)/(y + 1)] between two samples plated for the same time at intensities I and rho·I has the derivative −(1 − 1/rho) with respect to y at y = 0, the long-time limit. Here y = 1/τ refers to the sample at intensity I. -/
theorem thickness_offset_slope_in_inverse_time (rho : ℝ) (hrho : 0 < rho) :
    deriv (fun y ↦ log ((y + rho) / (y + 1))) 0 = -(1 - 1 / rho) := by
  have hder : HasDerivAt (fun y ↦ log ((y + rho) / (y + 1))) _ 0 :=
    (((hasDerivAt_id' _).add_const rho).fun_div ((hasDerivAt_id' _).add_const 1) (by positivity)).log (by positivity)
  rw [hder.deriv]
  field_simp
  ring

/-- The argument of the logarithm in the dark-growth law H = ετ + ln[1 + (1 − e^(−ετ))/ε] factors as (1 + 1/ε)·[1 − e^(−ετ)/(1 + ε)]. -/
theorem dark_growth_log_argument_factorization (x ed : ℝ) (hx : 0 < x) (hed : 0 < ed) :
    1 + (1 - exp ((-ed) * x)) / ed = (1 + 1 / ed) * (1 - exp ((-ed) * x) / (1 + ed)) := by
  field_simp
  ring

/-- At the concentration ratio s = 1/(1 + ma·rr), the deposition speed rr·s equals the diffusive supply speed (1 − s)/ma, both in units of v₀. -/
theorem deposition_speed_matches_diffusive_supply (ma rr : ℝ) (hma : 0 < ma) (hrr : 0 < rr) :
    rr / (1 + ma * rr) = (1 - 1 / (1 + ma * rr)) / ma := by
  field_simp
  ring

end LogarithmicGrowthOfASilverFilm
